import Mathlib

/-!
# Charging of a gallium nitride transistor buffer under a linear substrate ramp

A gallium nitride transistor buffer is modelled as an ohmic, leaky carbon-doped layer enclosed by two blocking layers, between a grounded electron gas and a conducting substrate. Fields are quasi-static and laterally uniform. From equilibrium at time t = 0, the substrate potential is ramped as −V, with V = r·t.

Per unit area, Cb is the blocking layers' series capacitance, Cc the leaky layer's capacitance and Css = Cb·Cc/(Cb+Cc) the whole stack's. Rs is the leaky layer's resistance times area, ts = Rs·(Cb+Cc) the time constant, ks = Cb/(Cb+Cc) and x = t/ts. VCs is the leaky layer's voltage (gas side minus substrate side), sigs the redistributed charge per area on its substrate-side face, Qs the change in the gas's charge per area, and fx = 1−(1−exp(−x))/x the degree of redistribution. The closed-form ramp responses are taken as given.
-/

open Real

namespace ChargingOfAGalliumNitrideTransistor

/-- The ramp expressions for the leaky layer's voltage and the redistributed charge satisfy VCs = (Cb·V − sigs)/(Cb + Cc), with V = r·t. -/
theorem ramp_leaky_voltage_from_redistributed_charge (t r Rs Cb Cc ts VCs sigs : ℝ) (ht : 0 < t) (hr : 0 < r) (hRs : 0 < Rs) (hCb : 0 < Cb)
    (hCc : 0 < Cc) (ets : ts = Rs * (Cb + Cc))
    (eVCs : VCs = r * Rs * Cb * (1 - exp ((-t) / ts)))
    (esigs : sigs = r * Cb * (t - ts * (1 - exp ((-t) / ts)))) :
    (Cb * r * t - sigs) / (Cb + Cc) = VCs := by
  subst esigs eVCs ets
  field_simp
  ring

/-- On the ramp, Cb times the voltage r·t − VCs across the blocking layers equals the change in the gas's charge, Qs = r·Cb·[t − ks·ts·(1 − exp(−t/ts))]. -/
theorem ramp_gas_charge_from_blocking_voltage (t r Rs Cb Cc ks ts Qs VCs : ℝ) (ht : 0 < t) (hr : 0 < r) (hRs : 0 < Rs) (hCb : 0 < Cb)
    (hCc : 0 < Cc) (eks : ks = Cb / (Cb + Cc)) (ets : ts = Rs * (Cb + Cc))
    (eQs : Qs = r * Cb * (t - ks * ts * (1 - exp ((-t) / ts))))
    (eVCs : VCs = r * Rs * Cb * (1 - exp ((-t) / ts))) :
    Cb * (r * t - VCs) = Qs := by
  subst eVCs eQs ets eks
  field_simp

/-- On the ramp, the change in the gas's charge Qs is the sum of the series-capacitance part Css·r·t and the part ks·sigs due to the redistributed charge. -/
theorem ramp_gas_charge_splits_into_capacitive_and_redistributed_parts (t r Rs Cb Cc Css ks ts Qs sigs : ℝ) (ht : 0 < t) (hr : 0 < r) (hRs : 0 < Rs)
    (hCb : 0 < Cb) (hCc : 0 < Cc) (eCss : Css = Cb * Cc / (Cb + Cc))
    (eks : ks = Cb / (Cb + Cc)) (ets : ts = Rs * (Cb + Cc))
    (eQs : Qs = r * Cb * (t - ks * ts * (1 - exp ((-t) / ts))))
    (esigs : sigs = r * Cb * (t - ts * (1 - exp ((-t) / ts)))) :
    Css * r * t + ks * sigs = Qs := by
  subst esigs eQs ets eks eCss
  field_simp
  ring

/-- The displacement current density in the leaky layer, Cc times the time derivative of its voltage on the ramp, equals r·Css·exp(−t/ts). -/
theorem ramp_displacement_current_decays_exponentially (t r Rs Cb Cc Css ts : ℝ) (ht : 0 < t) (hr : 0 < r) (hRs : 0 < Rs) (hCb : 0 < Cb)
    (hCc : 0 < Cc) (eCss : Css = Cb * Cc / (Cb + Cc)) (ets : ts = Rs * (Cb + Cc)) :
    Cc * deriv (fun t ↦ r * Rs * Cb * (1 - exp ((-t) / (Rs * (Cb + Cc))))) t = r * Css * exp ((-t) / ts) := by
  subst ets eCss
  have hder : HasDerivAt (fun t ↦ r * Rs * Cb * (1 - exp ((-t) / (Rs * (Cb + Cc))))) _ t :=
    (((hasDerivAt_id' _).fun_neg.div_const (Rs * (Cb + Cc))).exp.const_sub 1).const_mul (r * Rs * Cb)
  rw [hder.deriv]
  field_simp

/-- At time t = x·ts on the ramp, the redistributed charge divided by Cb·V equals fx = 1 − (1 − exp(−x))/x, a function of x alone. -/
theorem degree_of_redistribution_in_reduced_time (r Rs Cb Cc x fx ts : ℝ) (hr : 0 < r) (hRs : 0 < Rs) (hCb : 0 < Cb) (hCc : 0 < Cc)
    (hx : 0 < x) (efx : fx = 1 - (1 - exp (-x)) / x) (ets : ts = Rs * (Cb + Cc)) :
    r * Cb * (x * ts - Rs * (Cb + Cc) * (1 - exp ((-(x * ts)) / (Rs * (Cb + Cc))))) / (Cb * r * (x * ts)) = fx := by
  subst ets efx
  field_simp

/-- At time t = x·ts on the ramp, the leaky layer's share of the applied voltage V is ks·(1 − fx). -/
theorem leaky_voltage_share_from_degree_of_redistribution (r Rs Cb Cc x fx ks ts : ℝ) (hr : 0 < r) (hRs : 0 < Rs) (hCb : 0 < Cb) (hCc : 0 < Cc)
    (hx : 0 < x) (efx : fx = 1 - (1 - exp (-x)) / x) (eks : ks = Cb / (Cb + Cc))
    (ets : ts = Rs * (Cb + Cc)) :
    r * Rs * Cb * (1 - exp ((-(x * ts)) / (Rs * (Cb + Cc)))) / (r * (x * ts)) = ks * (1 - fx) := by
  subst ets eks efx
  field_simp
  ring

/-- At time t = x·ts on the ramp, the change in the gas's charge per area divided by the applied voltage V equals Css + (Cb − Css)·fx. -/
theorem gas_charge_per_voltage_from_degree_of_redistribution (r Rs Cb Cc x Css fx ts : ℝ) (hr : 0 < r) (hRs : 0 < Rs) (hCb : 0 < Cb) (hCc : 0 < Cc)
    (hx : 0 < x) (eCss : Css = Cb * Cc / (Cb + Cc)) (efx : fx = 1 - (1 - exp (-x)) / x)
    (ets : ts = Rs * (Cb + Cc)) :
    r * Cb * (x * ts - Cb / (Cb + Cc) * (Rs * (Cb + Cc)) * (1 - exp ((-(x * ts)) / (Rs * (Cb + Cc))))) / (r * (x * ts)) = Css + (Cb - Css) * fx := by
  subst ets efx eCss
  field_simp
  ring

end ChargingOfAGalliumNitrideTransistor
